# Detailed balance of the Wolff cluster update for the zero-field Ising model on a finite graph

Close to its critical temperature, an Ising ferromagnet forms large domains of aligned spins, and a simulation that flips one spin at a time changes them slowly. The Wolff update grows a cluster of aligned spins from a seed and flips all of it, with no acceptance test. The energy may change a great deal in such a move, so something else must keep the sampling faithful to the Boltzmann distribution. It is the probability of growing the cluster, which differs before and after the flip by the factor that compensates the change in weight.

```lean
import Mathlib

open scoped Classical

namespace WolffCluster

noncomputable section
```

## Spins, couplings and the Boltzmann weight

The model has a finite set $V$ of sites and a finite set $E$ of edges. Edge $e$ joins the sites $l(e)$ and $r(e)$ and has a dimensionless coupling $K_e=J_e/k_BT$. Couplings may differ from edge to edge, and the choice of edges fixes the lattice and whether its boundaries are free or periodic.

```lean
/-- A graph with sites `V` and edges `E`, each edge having two endpoints and an Ising coupling
`K` (in units of the temperature). -/
structure IsingGraph (V E : Type*) where
  left : E → V
  right : E → V
  K : E → ℝ
```

In the formulas $s_i=\pm1$ is the spin at site $i$. Lean stores it as a Boolean, and `spin` converts it to a number.

```lean
/-- The value `+1` or `-1` of an Ising spin. -/
def spin (b : Bool) : ℝ := if b then 1 else -1
```

For a set $C$ of sites, let $F_Cs$ be the configuration $s$ with every spin in $C$ reversed.

```lean
/-- The spin configuration obtained from `s` by reversing all spins in `C`. -/
def flipCluster {V : Type*} (C : Finset V) (s : V → Bool) : V → Bool :=
  fun i => if i ∈ C then !(s i) else s i
```

With no external field the energy is $-\sum_{e\in E}J_e\,s_{l(e)}s_{r(e)}$, and the Boltzmann weight is
$$w(s)=\prod_{e\in E}\exp\!\big(K_e\,s_{l(e)}s_{r(e)}\big).$$
It is unnormalised; the probability of $s$ is $w(s)/Z$ with $Z=\sum_s w(s)$.

```lean
variable {V E : Type*} [Fintype V] [Fintype E] (G : IsingGraph V E)

/-- The Boltzmann weight: the product of `exp (K s_i s_j)` over all edges. -/
def IsingGraph.weight (s : V → Bool) : ℝ :=
  ∏ e, Real.exp (G.K e * spin (s (G.left e)) * spin (s (G.right e)))
```

## Bonds and the seed's cluster

In a ferromagnet, where $K_e\ge0$, an edge with aligned spins is occupied with probability $p_e=1-e^{-2K_e}$, and an edge with opposite spins is never occupied. This value makes an aligned edge that stays empty contribute $e^{K_e}e^{-2K_e}=e^{-K_e}$, which is the Boltzmann factor of an anti-aligned edge.

```lean
/-- The occupation probability of an edge: `1 - exp (-2K)` if its spins are aligned,
zero otherwise. -/
def IsingGraph.bondProb (s : V → Bool) (e : E) : ℝ :=
  if s (G.left e) = s (G.right e) then 1 - Real.exp (-2 * G.K e) else 0
```

Write $b_s(e,o)$ for the probability that edge $e$ is in state $o$, occupied or empty.

```lean
/-- The probability that an edge is occupied (`o = true`) or empty (`o = false`). -/
def IsingGraph.bondLaw (s : V → Bool) (e : E) (o : Bool) : ℝ :=
  if o then G.bondProb s e else 1 - G.bondProb s e
```

A bond configuration $\omega$ assigns a state to every edge. The edges are independent, so
$$P_s(\omega)=\prod_{e\in E} b_s(e,\omega_e).$$

```lean
/-- The probability of a whole bond configuration, the edges being independent. -/
def IsingGraph.configProb (s : V → Bool) (ω : E → Bool) : ℝ :=
  ∏ e, G.bondLaw s e (ω e)
```

Two sites are linked when an occupied edge joins them, in either direction.

```lean
/-- Two sites are linked if an occupied edge joins them. -/
def IsingGraph.Linked (ω : E → Bool) (u v : V) : Prop :=
  ∃ e, ω e = true ∧
    ((G.left e = u ∧ G.right e = v) ∨ (G.left e = v ∧ G.right e = u))
```

The cluster $C_x(\omega)$ of the seed $x$ consists of the sites reachable from $x$ by a chain of links, including $x$ itself. It depends on $\omega$ alone; the spins enter only through the probability of $\omega$.

```lean
/-- The cluster of the seed `x`: all sites reached from `x` through occupied edges. -/
def IsingGraph.cluster (ω : E → Bool) (x : V) : Finset V :=
  Finset.univ.filter fun y => Relation.ReflTransGen (G.Linked ω) x y
```

The probability that the seed's cluster is $C$ is therefore
$$R_s(C)=\sum_{\omega:\,C_x(\omega)=C}P_s(\omega).$$
In Lean this is `clusterProb x s C`, with the seed written out.

```lean
/-- `R_s(C)`: the probability that the cluster grown from the seed `x` in the spin
configuration `s` is `C`. -/
def IsingGraph.clusterProb (x : V) (s : V → Bool) (C : Finset V) : ℝ :=
  ∑ ω : E → Bool, if G.cluster ω x = C then G.configProb s ω else 0
```

The full update chooses the seed uniformly and flips its cluster:
$$T(s\to t)=\frac1{|V|}\sum_{x\in V}\ \sum_{C:\,F_Cs=t}R_s(C),$$
where each $R_s(C)$ is taken for the seed $x$.

```lean
/-- The Wolff transition probability from `s` to `t`: choose a seed uniformly, grow its cluster
and flip it. -/
def IsingGraph.wolffStep (s t : V → Bool) : ℝ :=
  (∑ x : V, ∑ C : Finset V, if flipCluster C s = t then G.clusterProb x s C else 0)
    / (Fintype.card V : ℝ)
```

Reversing the same spins twice changes nothing, $F_CF_Cs=s$. The reverse of a cluster move thus flips the same set of sites.

```lean
omit [Fintype V] in
/-- Flipping the same set of spins twice restores the configuration. -/
theorem flipCluster_flipCluster (C : Finset V) (s : V → Bool) :
    flipCluster C (flipCluster C s) = s := by
  funext i
  by_cases h : i ∈ C <;> simp [flipCluster, h]
```

## Balance on a single edge

Let $s'=F_Cs$, and take an edge $e$ in state $o$ that does not cross the boundary of $C$ if it is occupied. The claim is
$$e^{K_es_ls_r}\,b_s(e,o)=e^{K_es'_ls'_r}\,b_{s'}(e,o),$$
where $l$ and $r$ are the ends of $e$.

If both ends lie in $C$, or neither does, the product $s_ls_r$ is unchanged by the flip. Both factors then keep their values.

If exactly one end lies in $C$, the edge is empty by assumption, and the flip exchanges aligned with anti-aligned. The aligned side gives $e^{K_e}e^{-2K_e}=e^{-K_e}$ and the anti-aligned side gives $e^{-K_e}\cdot1$, so they agree.

In the proof, `key` is the identity $e^{K_e}e^{-2K_e}=e^{-K_e}$. The case split runs over the membership of the two ends, the state of the edge and the two spins, and `simp_all` settles each case.

```lean
omit [Fintype V] [Fintype E] in
/-- On one edge, Boltzmann factor times bond probability is unchanged by flipping `C`, provided
that the edge, if occupied, does not cross the boundary of `C`. -/
theorem bond_balance (s : V → Bool) (C : Finset V) (e : E) (o : Bool)
    (hC : o = true → (G.left e ∈ C ↔ G.right e ∈ C)) :
    Real.exp (G.K e * spin (s (G.left e)) * spin (s (G.right e))) * G.bondLaw s e o =
      Real.exp (G.K e * spin (flipCluster C s (G.left e)) *
        spin (flipCluster C s (G.right e))) * G.bondLaw (flipCluster C s) e o := by
  -- an aligned edge left empty carries the same factor as an anti-aligned edge
  have key : Real.exp (G.K e) * Real.exp (-(2 * G.K e)) = Real.exp (-G.K e) := by
    rw [← Real.exp_add]
    congr 1
    ring
  by_cases hl : G.left e ∈ C <;> by_cases hr : G.right e ∈ C <;> cases o <;>
    cases hs : s (G.left e) <;> cases ht : s (G.right e) <;>
    simp_all [IsingGraph.bondLaw, IsingGraph.bondProb, flipCluster, spin]
```

## From edges to the cluster probability

Fix a bond configuration $\omega$ and let $C=C_x(\omega)$. If one end of an occupied edge can be reached from $x$, so can the other, by one more link. No occupied edge crosses the boundary of $C$, and the single-edge identity applies to every edge. Multiplying over all edges gives
$$w(s)P_s(\omega)=w(s')P_{s'}(\omega).$$
Lean merges the two products on each side and compares them edge by edge; `h.tail` adds the extra link to the chain.

```lean
/-- For each bond configuration, Boltzmann weight times bond probability is unchanged by
flipping the seed's cluster. -/
theorem config_balance (s : V → Bool) (ω : E → Bool) (x : V) :
    G.weight s * G.configProb s ω =
      G.weight (flipCluster (G.cluster ω x) s) *
        G.configProb (flipCluster (G.cluster ω x) s) ω := by
  unfold IsingGraph.weight IsingGraph.configProb
  rw [← Finset.prod_mul_distrib, ← Finset.prod_mul_distrib]
  refine Finset.prod_congr rfl fun e _ => bond_balance G s _ e (ω e) fun he => ?_
  -- an occupied edge has both ends in the cluster or neither
  simp only [IsingGraph.cluster, Finset.mem_filter, Finset.mem_univ, true_and]
  exact ⟨fun h => h.tail ⟨e, he, Or.inl ⟨rfl, rfl⟩⟩,
    fun h => h.tail ⟨e, he, Or.inr ⟨rfl, rfl⟩⟩⟩
```

Now fix $C$ and sum this equality over all $\omega$ with $C_x(\omega)=C$. The same configurations appear on both sides, because the cluster does not depend on the spins. Hence
$$w(s)\,R_s(C)=w(s')\,R_{s'}(C),\qquad s'=F_Cs.$$

The theorem states this for every seed, spin configuration and set $C$. If $C$ cannot be the seed's cluster, both sides vanish. No sign is imposed on the couplings, since the algebra works for every real $K_e$, but for negative $K_e$ the number $1-e^{-2K_e}$ is negative and $R_s(C)$ loses its meaning as a probability. The proof compares the sums term by term: configurations with cluster $C$ use the previous lemma, and the others contribute zero.

```lean
/-- Wolff detailed balance: `w(s) R_s(C) = w(s') R_s'(C)`, where `s'` is `s` with the
cluster `C` flipped. -/
theorem wolff_detailed_balance (x : V) (s : V → Bool) (C : Finset V) :
    G.weight s * G.clusterProb x s C =
      G.weight (flipCluster C s) * G.clusterProb x (flipCluster C s) C := by
  unfold IsingGraph.clusterProb
  rw [Finset.mul_sum, Finset.mul_sum]
  refine Finset.sum_congr rfl fun ω _ => ?_
  by_cases h : G.cluster ω x = C
  · subst h
    simpa using config_balance G s ω x
  · simp [h]
```

A triangle with sites 1, 2, 3 and $K=\tfrac12\ln2$ on each edge shows the compensation in numbers. Here $e^{K}=\sqrt2$ and $p=\tfrac12$. Let all spins be up, let site 1 be the seed and take $C=\{1,2\}$.

- Before the flip, $w(s)=e^{3K}=2\sqrt2$. Edge 12 must be occupied and the other two empty, so $R_s(C)=\tfrac18$ and the product is $\sqrt2/4$.
- After the flip, $w(s')=e^{K-2K}=1/\sqrt2$. The two edges to site 3 are anti-aligned and certainly empty, so $R_{s'}(C)=\tfrac12$ and the product is again $\sqrt2/4$.

The weight falls by a factor of 4 and the cluster probability rises by the same factor.

## Ferromagnetic couplings give genuine probabilities

For $K_e\ge0$ we have $0<e^{-2K_e}\le1$, so $0\le p_e<1$. Every $P_s(\omega)$ is then a product of nonnegative numbers, and $R_s(C)\ge0$.

```lean
/-- For ferromagnetic couplings `K ≥ 0` the cluster probabilities are nonnegative. -/
theorem clusterProb_nonneg (hK : ∀ e, 0 ≤ G.K e) (x : V) (s : V → Bool) (C : Finset V) :
    0 ≤ G.clusterProb x s C := by
  refine Finset.sum_nonneg fun ω _ => ?_
  have hω : 0 ≤ G.configProb s ω := by
    refine Finset.prod_nonneg fun e _ => ?_
    have h0 := Real.exp_pos (-2 * G.K e)
    have h1 : Real.exp (-2 * G.K e) ≤ 1 := by
      rw [← Real.exp_zero]
      exact Real.exp_le_exp.mpr (by linarith [hK e])
    unfold IsingGraph.bondLaw IsingGraph.bondProb
    split_ifs <;> linarith
  split_ifs
  · exact hω
  · exact le_rfl
```

For normalisation, each $\omega$ has exactly one seed cluster, so summing $R_s(C)$ over $C$ counts each $\omega$ once. Independence factorises the result:
$$\sum_C R_s(C)=\sum_\omega P_s(\omega)=\prod_{e\in E}\big(p_s(e)+1-p_s(e)\big)=1,$$
where $p_s(e)$ is the occupation probability of $e$ in the configuration $s$. Lean exchanges the two sums first and then uses `Finset.prod_univ_sum` for the factorisation.

```lean
/-- The cluster probabilities of a given seed sum to one. -/
theorem sum_clusterProb (x : V) (s : V → Bool) :
    ∑ C : Finset V, G.clusterProb x s C = 1 := by
  unfold IsingGraph.clusterProb
  rw [Finset.sum_comm]
  simp only [Finset.sum_ite_eq, Finset.mem_univ, if_true]
  -- independent edges: the sum over configurations factorises
  have h : ∑ ω : E → Bool, ∏ e, G.bondLaw s e (ω e) = ∏ e, ∑ o : Bool, G.bondLaw s e o := by
    rw [Finset.prod_univ_sum, Fintype.piFinset_univ]
  unfold IsingGraph.configProb
  rw [h]
  refine Finset.prod_eq_one fun e _ => ?_
  simp [IsingGraph.bondLaw]
```

## The full update and its stationary weight

The transition probability $T(s\to t)$ averages sums of cluster probabilities over the seeds, so it is nonnegative for $K_e\ge0$.

```lean
/-- For `K ≥ 0` the Wolff transition probabilities are nonnegative. -/
theorem wolffStep_nonneg (hK : ∀ e, 0 ≤ G.K e) (s t : V → Bool) : 0 ≤ G.wolffStep s t := by
  refine div_nonneg (Finset.sum_nonneg fun x _ => Finset.sum_nonneg fun C _ => ?_)
    (Nat.cast_nonneg _)
  split_ifs
  · exact clusterProb_nonneg G hK x s C
  · exact le_rfl
```

Given a seed and a cluster, the new configuration is determined. Summing over $t$ therefore leaves $\sum_CR_s(C)=1$ for each seed, and the average over seeds is 1. At least one site is needed, which is the hypothesis `Nonempty V`.

```lean
/-- The Wolff transition probabilities out of a configuration sum to one. -/
theorem sum_wolffStep [Nonempty V] (s : V → Bool) :
    ∑ t : V → Bool, G.wolffStep s t = 1 := by
  have h : ∀ x : V, ∑ t : V → Bool, ∑ C : Finset V,
      (if flipCluster C s = t then G.clusterProb x s C else 0) = 1 := by
    intro x
    rw [Finset.sum_comm]
    simp only [Finset.sum_ite_eq, Finset.mem_univ, if_true]
    exact sum_clusterProb G x s
  unfold IsingGraph.wolffStep
  rw [← Finset.sum_div, Finset.sum_comm]
  simp only [h, Finset.sum_const, Finset.card_univ, nsmul_eq_mul, mul_one]
  exact div_self (Nat.cast_ne_zero.mpr Fintype.card_ne_zero)
```

For detailed balance, compare the terms with the same $x$ and $C$ on both sides. If $F_Cs=t$, then $F_Ct=s$, and the cluster identity equates the two terms. If $F_Cs\ne t$, then $F_Ct\ne s$ as well, and both terms are zero. Summing and dividing by $|V|$ gives
$$w(s)\,T(s\to t)=w(t)\,T(t\to s).$$

```lean
/-- The full Wolff update satisfies detailed balance with respect to the Boltzmann weight. -/
theorem wolffStep_balance (s t : V → Bool) :
    G.weight s * G.wolffStep s t = G.weight t * G.wolffStep t s := by
  unfold IsingGraph.wolffStep
  rw [← mul_div_assoc, ← mul_div_assoc, Finset.mul_sum, Finset.mul_sum]
  congr 1
  refine Finset.sum_congr rfl fun x _ => ?_
  rw [Finset.mul_sum, Finset.mul_sum]
  refine Finset.sum_congr rfl fun C _ => ?_
  by_cases h : flipCluster C s = t
  · subst h
    rw [if_pos rfl, if_pos (flipCluster_flipCluster C s)]
    exact wolff_detailed_balance G x s C
  · -- the reverse move would have to flip the same cluster
    have h' : ¬ flipCluster C t = s := fun h' =>
      h (by rw [← h', flipCluster_flipCluster])
    rw [if_neg h, if_neg h', mul_zero, mul_zero]
```

Summing over $s$ and using the normalisation of $T$ yields
$$\sum_s w(s)\,T(s\to t)=w(t)\sum_sT(t\to s)=w(t).$$
Division by $Z$ turns this into stationarity of the Boltzmann distribution. For a finite, zero-field Ising ferromagnet, a simulation may thus accept every Wolff flip without disturbing equilibrium. Convergence of the distribution from an arbitrary start is a separate question, which requires irreducibility and aperiodicity as well. With a single site, for example, the spin flips at every step, and a simulation started from a known spin alternates for ever.

```lean
/-- The Boltzmann weight is stationary under the Wolff update. -/
theorem boltzmann_stationary [Nonempty V] (t : V → Bool) :
    ∑ s : V → Bool, G.weight s * G.wolffStep s t = G.weight t := by
  rw [Finset.sum_congr rfl fun s _ => wolffStep_balance G s t, ← Finset.mul_sum,
    sum_wolffStep, mul_one]

end

end WolffCluster
```

```lean
#print axioms WolffCluster.wolff_detailed_balance
-- 'WolffCluster.wolff_detailed_balance' depends on axioms: [propext, Classical.choice, Quot.sound]
#print axioms WolffCluster.wolffStep_nonneg
-- 'WolffCluster.wolffStep_nonneg' depends on axioms: [propext, Classical.choice, Quot.sound]
#print axioms WolffCluster.boltzmann_stationary
-- 'WolffCluster.boltzmann_stationary' depends on axioms: [propext, Classical.choice, Quot.sound]
```

## Growing the cluster in a program

A program need not draw all the bonds. It keeps a list of cluster sites whose neighbours are still to be examined, starting with the seed. For each edge from such a site to an aligned neighbour not yet in the cluster, it draws a random number and adds the neighbour with probability $1-e^{-2K_e}$. When the list is empty, the cluster is flipped. An edge to an anti-aligned neighbour is certainly empty. The other edges never drawn cannot alter the cluster, and for each of them the probabilities of being occupied and of being empty sum to one, so the cluster has the distribution $R_s$ defined above.

The triangle makes a convenient check of such a routine: started from all spins up with site 1 as the seed, it should return the cluster $\{1,2\}$ in about one eighth of many independent trials.
